import Mathlib

/-!
# Drain voltage at which the source barrier of a short fin disappears

An undoped n-channel fin (thickness ts, permittivity es, gate length Lg) lies between equal gates behind charge-free oxides (thickness tox, permittivity eox). Mobile charge is neglected. The coordinate x runs from source (0) to drain (Lg), and y across the fin from its centre plane. The potential is assumed parabolic in y, with centre value pc; pG is the flat-band-corrected gate potential.

On the centre plane, Laplace's equation gives d²u/dx² = u/lam² for u = pc − pG, where the scale length lam obeys lam² = es·ts·tox/(2·eox) + ts²/8. With u(0) = Ss > 0 and u(Lg) = Ss + Vd, where Vd is the drain voltage, the solution is

u(x) = [Ss·sinh((Lg − x)/lam) + (Ss + Vd)·sinh(x/lam)]/sinh(Lg/lam).

An interior minimum of u is a barrier for source electrons. Vc is the critical drain voltage at which it disappears.
-/

open Real

namespace DrainVoltageAtWhichTheSource

/-- For positive pc and pG, the parabola pc − (pc − pG)·y²/(2·lam²), with lam² = es·ts·tox/(2·eox) + ts²/8, makes the normal displacement continuous at the fin surface y = ts/2. There, es times its slope equals eox times the potential drop across the oxide divided by tox. -/
theorem parabolic_potential_matches_displacement_at_oxide (ts tox es eox pc pG : ℝ) (hts : 0 < ts) (htox : 0 < tox) (hes : 0 < es) (heox : 0 < eox)
    (hpc : 0 < pc) (hpG : 0 < pG) :
    es * deriv (fun y ↦ pc - (pc - pG) * y ^ 2 / (2 * (es * ts * tox / (2 * eox) + ts ^ 2 / 8))) (ts / 2) = eox * (pG - (pc - (pc - pG) * (ts / 2) ^ 2 / (2 * (es * ts * tox / (2 * eox) + ts ^ 2 / 8)))) / tox := by
  have hder : HasDerivAt (fun y ↦ pc - (pc - pG) * y ^ 2 / (2 * (es * ts * tox / (2 * eox) + ts ^ 2 / 8))) _ (ts / 2) :=
    ((((hasDerivAt_id' _).fun_pow 2).const_mul (pc - pG)).div_const (2 * (es * ts * tox / (2 * eox) + ts ^ 2 / 8))).const_sub pc
  rw [hder.deriv]
  field_simp
  ring

/-- For positive drain voltage, the slope du/dx of the centre-plane potential at the drain end x = Lg is [(Ss + Vd)·cosh(Lg/lam) − Ss]/[lam·sinh(Lg/lam)]. -/
theorem potential_slope_at_drain_end (Lg lam Ss Vd : ℝ) (hLg : 0 < Lg) (hlam : 0 < lam) (hSs : 0 < Ss) (hVd : 0 < Vd) :
    deriv (fun x ↦ (Ss * sinh ((Lg - x) / lam) + (Ss + Vd) * sinh (x / lam)) / sinh (Lg / lam)) Lg = ((Ss + Vd) * cosh (Lg / lam) - Ss) / (lam * sinh (Lg / lam)) := by
  have hder : HasDerivAt (fun x ↦ (Ss * sinh ((Lg - x) / lam) + (Ss + Vd) * sinh (x / lam)) / sinh (Lg / lam)) _ Lg :=
    (((((hasDerivAt_id' _).const_sub Lg).div_const lam).sinh.const_mul Ss).fun_add (((hasDerivAt_id' _).div_const lam).sinh.const_mul (Ss + Vd))).div_const (sinh (Lg / lam))
  rw [hder.deriv]
  simp
  ring

/-- For positive drain voltage, the slope du/dx of the centre-plane potential at the source end x = 0 is (Vd − Vc)/[lam·sinh(Lg/lam)], where Vc = Ss·[cosh(Lg/lam) − 1]. -/
theorem source_slope_proportional_to_drain_minus_critical_voltage (Lg lam Ss Vd Vc : ℝ) (hLg : 0 < Lg) (hlam : 0 < lam) (hSs : 0 < Ss) (hVd : 0 < Vd)
    (eVc : Vc = Ss * (cosh (Lg / lam) - 1)) :
    deriv (fun x ↦ (Ss * sinh ((Lg - x) / lam) + (Ss + Vd) * sinh (x / lam)) / sinh (Lg / lam)) 0 = (Vd - Vc) / (lam * sinh (Lg / lam)) := by
  subst eVc
  have hder : HasDerivAt (fun x ↦ (Ss * sinh ((Lg - x) / lam) + (Ss + Vd) * sinh (x / lam)) / sinh (Lg / lam)) _ 0 :=
    (((((hasDerivAt_id' _).const_sub Lg).div_const lam).sinh.const_mul Ss).fun_add (((hasDerivAt_id' _).div_const lam).sinh.const_mul (Ss + Vd))).div_const (sinh (Lg / lam))
  rw [hder.deriv]
  simp
  ring

end DrainVoltageAtWhichTheSource
